import Mathlib

/-!
# Tunnelling levels, nuclear-spin weights and populations of the water dimer and other symmetric dimers

The water dimer tunnels among eight equivalent frameworks with orthonormal J=0 states of zero diagonal energy. The real tunnelling matrix elements are ya (acceptor switching), yb and yc (bifurcation, without and with acceptor-proton swap), y1 and y2 (donor–acceptor interchange, permuting the protons cyclically or in two pairs). Levels have parity s=±1. The A (t=1) and B (t=−1) energies are s(ya+yb) + yc + 2t(y1+s·y2); esE is the E energy. wst is an A or B level's weight, its number of Pauli-allowed states for spin-1/2 protons and spin-0 oxygens.

For two identical monomers, each with n spin states and two fermionic nuclei, the exchange-even and exchange-odd levels have weights n(n+1)/2 and n(n−1)/2. The odd level is assumed higher by the energy Δ. Then y=Δ/(k_B·T) at temperature T, and fgen is the odd level's share of the pair's population in thermal equilibrium.
-/

open Real

namespace TunnellingLevelsNuclearSpinWeightsAnd

/-- For parity s, the energy of the A level minus that of the B level is 4(y1 + s·y2), which contains only the interchange elements. -/
theorem a_minus_b_energy_from_interchange (ya yb yc y1 y2 s : ℝ) :
    s * (ya + yb) + yc + 2 * 1 * (y1 + s * y2) - (s * (ya + yb) + yc + 2 * (-1) * (y1 + s * y2)) = 4 * (y1 + s * y2) := by
  ring

/-- The E energy esE = s(ya − yb) − yc minus the midpoint of the A and B energies of the same parity is −2(s·yb + yc), which contains only the bifurcation elements. -/
theorem e_level_offset_from_ab_midpoint (ya yb yc y1 y2 s esE : ℝ) (eesE : esE = s * (ya - yb) - yc) :
    esE - (s * (ya + yb) + yc + 2 * 1 * (y1 + s * y2) + (s * (ya + yb) + yc + 2 * (-1) * (y1 + s * y2))) / 2 = (-2) * (s * yb + yc) := by
  subst eesE
  ring

/-- The signed average over the eight permutations that gives the weight of an A or B level, (16 − 16s + 4 − 4t + 8st)/8, equals wst = (5 − 4s − t + 2st)/2. -/
theorem ab_weight_sum_simplifies (s t wst : ℝ) (ewst : wst = (5 - 4 * s - t + 2 * s * t) / 2) :
    (16 - 16 * s + 4 - 4 * t + 8 * s * t) / 8 = wst := by
  subst ewst
  ring

/-- With weight n(n+1)/2 for the lower level, weight n(n−1)/2 for the upper level and Boltzmann factor exp(−y), the upper level's population share fgen equals (n − 1)/(n − 1 + (n + 1)·exp(y)). This holds for positive y and n and nonzero denominators. -/
theorem upper_level_population_share (y n fgen : ℝ) (hy : 0 < y) (hn : 0 < n)
    (hne : n * (n + 1) / 2 + n * (n - 1) / 2 * exp (-y) ≠ 0)
    (hne1 : n - 1 + (n + 1) * exp y ≠ 0)
    (efgen : fgen = n * (n - 1) / 2 * exp (-y) / (n * (n + 1) / 2 + n * (n - 1) / 2 * exp (-y))) :
    fgen = (n - 1) / (n - 1 + (n + 1) * exp y) := by
  subst efgen
  simp only [Real.exp_add, Real.exp_sub, Real.exp_neg]
  field_simp
  ring

end TunnellingLevelsNuclearSpinWeightsAnd
